import Mathlib

/-!
# Shell averages and algebraic steps for the Cowan–Griffin scalar radial equation

The Cowan–Griffin equation replaces a shell's two Dirac levels, κ=l (2l states) and κ=−l−1 (2l+2 states), by one; l is the orbital quantum number. Units are atomic.

In the variational derivation, cc is the speed of light c and Mm the mass factor M=1+α²(E−V)/2, assumed positive; E excludes the rest energy and V is the potential energy. u1, v1 are the real and imaginary parts of one component of the small spinor χ; u2, v2 are those of the same component of σ·pφ (φ: large spinor, σ: Pauli matrices, p: momentum).

For one electron in V=−Z/r, Z is the nuclear charge, als the fine-structure constant α, a=Zα, Es the energy E, lam the factor λ in the scaled radius x=λr, and nu the parameter ν in 2M(E−V)=λ²(−1+2ν/x+a²/x²).
-/

open Real

namespace ShellAveragesAndAlgebraicStepsFor

/-- The mean of κ over the two levels of a shell, weighted by their numbers of states, is −1. -/
theorem weighted_mean_kappa_eq_neg_one (l : ℝ) (hne : 4 * l + 2 ≠ 0) :
    (2 * l * l + (2 * l + 2) * ((-l) - 1)) / (4 * l + 2) = -1 := by
  grind

/-- For positive M and c, and for one spinor component, 2c Re(χ* σ·pφ) − 2c²M|χ|² equals |σ·pφ|²/(2M) − 2c²M|χ − σ·pφ/(2cM)|². -/
theorem complete_square_in_small_component (Mm cc u1 u2 v1 v2 : ℝ) (hMm : 0 < Mm) (hcc : 0 < cc) :
    2 * cc * (u1 * u2 + v1 * v2) - 2 * cc ^ 2 * Mm * (u1 ^ 2 + v1 ^ 2) = (u2 ^ 2 + v2 ^ 2) / (2 * Mm) - 2 * cc ^ 2 * Mm * ((u1 - u2 / (2 * cc * Mm)) ^ 2 + (v1 - v2 / (2 * cc * Mm)) ^ 2) := by
  field_simp
  ring

/-- The mean of κ² over the two levels of a shell, weighted by their numbers of states, is l(l+1) + 1. -/
theorem weighted_mean_kappa_sq (l : ℝ) (hne : 4 * l + 2 ≠ 0) :
    (2 * l * l ^ 2 + (2 * l + 2) * (l + 1) ^ 2) / (4 * l + 2) = l * (l + 1) + 1 := by
  grind

/-- The mean of (κ+1)² over the two levels of a shell, weighted by their numbers of states, is l(l+1). -/
theorem weighted_mean_kappa_add_one_sq (l : ℝ) (hne : 4 * l + 2 ≠ 0) :
    (2 * l * (l + 1) ^ 2 + (2 * l + 2) * l ^ 2) / (4 * l + 2) = l * (l + 1) := by
  grind

/-- For positive Z, ν and a, with α = a/Z, the energy E = (ν/√(ν²+a²) − 1)/α² and the scale factor λ = Z/√(ν²+a²) satisfy Z(1+α²E)/λ = ν. -/
theorem nu_recovered_from_coulomb_energy_and_scale (Z nu a als Es lam : ℝ) (hZ : 0 < Z) (hnu : 0 < nu) (ha : 0 < a) (eals : als = a / Z)
    (eEs : Es = (nu / √(nu ^ 2 + a ^ 2) - 1) / als ^ 2) (elam : lam = Z / √(nu ^ 2 + a ^ 2)) :
    Z * (1 + als ^ 2 * Es) / lam = nu := by
  subst elam eEs eals
  field_simp
  ring

end ShellAveragesAndAlgebraicStepsFor
